import Mathlib

/-!
# Nucleation barriers of α- and β-tungsten

Tungsten nucleates from an ideal gas as α or as β, a polymorph lying δ > 0 per atom above α. Nuclei are unstrained spheres with bulk chemical potentials, constant interface energies and constant atomic volumes.

For α, ga is the interface energy per area, va the volume per atom and dm the driving force per atom from the gas. An α nucleus of radius r has the formation energy 4πr²·ga − 4πr³·dm/(3·va). The driving force to β is dm − δ, and y = dm/δ − 1 is its ratio to δ.

The ratios β to α are q for the interface energies and w for the atomic volumes, with R = (√q)³·w. The barrier ratio β to α is R²/(1 − δ/dm)². For R < 1 the two barriers are equal at the threshold dm = δ/(1 − R), which is 1/(1 − R) in units of δ.
-/

open Real

namespace NucleationBarriersOfAndTungsten

/-- At the radius 2·ga·va/dm, the formation energy of a spherical α nucleus is 16π·ga³·va²/(3·dm²). -/
theorem alpha_formation_energy_at_critical_radius (ga va dm : ℝ) (hga : 0 < ga) (hva : 0 < va) (hdm : 0 < dm) :
    4 * π * (2 * ga * va / dm) ^ 2 * ga - 4 * π * (2 * ga * va / dm) ^ 3 * dm / (3 * va) = 16 * π * ga ^ 3 * va ^ 2 / (3 * dm ^ 2) := by
  field_simp
  ring

/-- The factor 1/(1 − δ/dm)² in the barrier ratio of β to α equals (1 + 2y + y²)/y² when written in terms of y. -/
theorem barrier_ratio_factor_in_reduced_excess (y : ℝ) (hy : 0 < y) (hne : (1 - 1 / (1 + y)) ^ 2 ≠ 0) :
    1 / (1 - 1 / (1 + y)) ^ 2 = (1 + 2 * y + y ^ 2) / y ^ 2 := by
  grind

/-- The logarithmic slope of the threshold 1/(1 − R) with respect to the interface energy ratio q, at fixed volume ratio w, is 3R/(2(1 − R)). -/
theorem log_slope_of_threshold_in_interface_energy_ratio (q w : ℝ) (hq : 0 < q) (hw : 0 < w) (hne : 1 - (√q) ^ 3 * w ≠ 0)
    (hne1 : 2 * (1 - (√q) ^ 3 * w) ≠ 0) :
    q * deriv (fun q ↦ 1 / (1 - (√q) ^ 3 * w)) q * (1 - (√q) ^ 3 * w) = 3 * (√q) ^ 3 * w / (2 * (1 - (√q) ^ 3 * w)) := by
  have hder : HasDerivAt (fun q ↦ 1 / (1 - (√q) ^ 3 * w)) _ q :=
    (hasDerivAt_const _ 1).fun_div (((((hasDerivAt_id' _).sqrt (by positivity)).fun_pow 3).mul_const w).const_sub 1) hne
  rw [hder.deriv]
  grind

end NucleationBarriersOfAndTungsten
